import Mathlib

/-!
# Umbrella sampling of an ion hop: two identities for a harmonically biased window

A Cu⁺ ion hops between two sites along a coordinate s with free-energy profile F(s). A bias ½k(s − s₀)² gives a classical canonical density proportional to exp(−W/(k_B T)), where W(s) = F(s) + ½k(s − s₀)². F is replaced by its second-order expansion about s₀. For k + F″(s₀) > 0 the window is then Gaussian with mean μ = s₀ − F′(s₀)/(k + F″(s₀)). Primes denote derivatives with respect to s.

In the first theorem, x = s − s₀, g = F′(s₀), and Ks = k + F″(s₀) is the curvature of W.

In the second, F is quadratic around a barrier top at sₜ. Here x = s₀ − sₜ is the offset of the spring centre from the top, kap = −F″(sₜ), and dk = k − kap, so that kap + dk is the spring constant k.
-/

open Real

namespace UmbrellaSamplingOfAnIonHop

/-- For positive curvature Ks, the quadratic biased free energy measured from its value at the spring centre, g·x + Ks·x²/2, equals Ks·(x + g/Ks)²/2 − g²/(2·Ks). -/
theorem biased_free_energy_completed_square (x g Ks : ℝ) (hKs : 0 < Ks) :
    g * x + Ks * x ^ 2 / 2 = Ks * (x + g / Ks) ^ 2 / 2 - g ^ 2 / (2 * Ks) := by
  field_simp
  ring

/-- For kap > 0 and a spring stiffer than kap (dk > 0), the offset x of the spring centre from the barrier top plus the shift kap·x/dk of the window mean from the spring centre equals (kap + dk)·x/dk, that is, x times k/(k − kap). -/
theorem window_mean_offset_from_barrier_top (x kap dk : ℝ) (hkap : 0 < kap) (hdk : 0 < dk) :
    x + kap * x / dk = (kap + dk) * x / dk := by
  field_simp
  ring

end UmbrellaSamplingOfAnIonHop
